import Mathlib

/-!
# Excess stress on a threading dislocation arm in a strained layer

A substrate holds a layer of thickness hs at biaxial misfit strain of magnitude es. Both are isotropic and linearly elastic, with shear modulus Gs and Poisson's ratio nus. A gliding threading arm lays down a straight interfacial dislocation. Its Burgers vector, of length bs, makes angles bet with the line and lam with the line's perpendicular in the interface; rho counts such lines per unit width.

In polar coordinates r, ph about the line (ph measured from the edge component), the infinite-medium stresses are taken as T_rr = T_φφ = −Dd·sin(ph)/r and T_rφ = Trp = Dd·cos(ph)/r, with Dd = Gs·bs·sin(bet)/(2π(1−nus)).

The excess stress stext driving the arm is taken as the misfit stress σ_m = 2Gs(1+nus)es/(1−nus) minus a line-energy term. The number als, in the line energy's logarithm log(als·hs/bs), contains the core energy; ells is the length bs(1−nus·cos²(bet))/(8π(1+nus)es·cos(lam)).
-/

open Real

namespace ExcessStressOnAThreadingDislocation

/-- Take the elastic energy per unit area of a layer with uniform in-plane strains es and es − rho·bs·cos(lam). Its derivative with respect to rho at rho = 0 is −σ_m·bs·hs·cos(lam). -/
theorem deriv_layer_energy_wrt_dislocation_density_at_zero (Gs es bs hs nus lam : ℝ) (hGs : 0 < Gs) (hes : 0 < es) (hbs : 0 < bs) (hhs : 0 < hs)
    (hnus : 0 < nus) (hlam : 0 < lam) (hne : 1 - nus ≠ 0) :
    deriv (fun rho ↦ hs * Gs / (1 - nus) * (es ^ 2 + (es - rho * bs * cos lam) ^ 2 + 2 * nus * es * (es - rho * bs * cos lam))) 0 = (-2) * Gs * (1 + nus) * es / (1 - nus) * bs * hs * cos lam := by
  have hder : HasDerivAt (fun rho ↦ hs * Gs / (1 - nus) * (es ^ 2 + (es - rho * bs * cos lam) ^ 2 + 2 * nus * es * (es - rho * bs * cos lam))) _ 0 :=
    (((((((hasDerivAt_id' _).mul_const bs).mul_const (cos lam)).const_sub es).fun_pow 2).const_add (es ^ 2)).fun_add (((((hasDerivAt_id' _).mul_const bs).mul_const (cos lam)).const_sub es).const_mul (2 * nus * es))).const_mul (hs * Gs / (1 - nus))
  rw [hder.deriv]
  ring

/-- The stresses of the edge component satisfy ∂T_rr/∂r = −(1/r)·∂T_rφ/∂ph, the radial equilibrium equation when T_rr = T_φφ. -/
theorem edge_stress_radial_equilibrium (Gs bs r nus bet ph : ℝ) (hGs : 0 < Gs) (hbs : 0 < bs) (hr : 0 < r) (hnus : 0 < nus)
    (hbet : 0 < bet) (hne : 2 * π * (1 - nus) ≠ 0) :
    deriv (fun r ↦ (-(Gs * bs * sin bet / (2 * π * (1 - nus)))) * sin ph / r) r = (-deriv (fun ph ↦ Gs * bs * sin bet / (2 * π * (1 - nus)) * cos ph / r) ph) / r := by
  have hder1 : HasDerivAt (fun r ↦ (-(Gs * bs * sin bet / (2 * π * (1 - nus)))) * sin ph / r) _ r :=
    (hasDerivAt_const _ ((-(Gs * bs * sin bet / (2 * π * (1 - nus)))) * sin ph)).fun_div (hasDerivAt_id' _) (by positivity)
  have hder2 : HasDerivAt (fun ph ↦ Gs * bs * sin bet / (2 * π * (1 - nus)) * cos ph / r) _ ph :=
    ((hasDerivAt_id' _).cos.const_mul (Gs * bs * sin bet / (2 * π * (1 - nus)))).div_const r
  rw [hder1.deriv, hder2.deriv]
  ring

/-- The stresses of the edge component satisfy the azimuthal equilibrium equation (1/r)·∂T_φφ/∂ph + ∂T_rφ/∂r = −2·T_rφ/r. -/
theorem edge_stress_azimuthal_equilibrium (Gs bs r nus bet ph Dd Trp : ℝ) (hGs : 0 < Gs) (hbs : 0 < bs) (hr : 0 < r)
    (hnus : 0 < nus) (hbet : 0 < bet) (hne : 2 * π * (1 - nus) ≠ 0)
    (eDd : Dd = Gs * bs * sin bet / (2 * π * (1 - nus))) (eTrp : Trp = Dd * cos ph / r) :
    deriv (fun ph ↦ (-(Gs * bs * sin bet / (2 * π * (1 - nus)))) * sin ph / r) ph / r + deriv (fun r ↦ Gs * bs * sin bet / (2 * π * (1 - nus)) * cos ph / r) r = (-2) * Trp / r := by
  subst eTrp eDd
  have hder1 : HasDerivAt (fun ph ↦ (-(Gs * bs * sin bet / (2 * π * (1 - nus)))) * sin ph / r) _ ph :=
    ((hasDerivAt_id' _).sin.const_mul (-(Gs * bs * sin bet / (2 * π * (1 - nus))))).div_const r
  have hder2 : HasDerivAt (fun r ↦ Gs * bs * sin bet / (2 * π * (1 - nus)) * cos ph / r) _ r :=
    (hasDerivAt_const _ (Gs * bs * sin bet / (2 * π * (1 - nus)) * cos ph)).fun_div (hasDerivAt_id' _) (by positivity)
  rw [hder1.deriv, hder2.deriv]
  ring

/-- The excess stress σ_m − Gs·bs·(1 − nus·cos²(bet))·log(als·hs/bs)/(4π(1 − nus)·hs·cos(lam)) equals σ_m·(1 − ells·log(als·hs/bs)/hs). -/
theorem excess_stress_eq_misfit_stress_mul_thickness_factor (Gs es bs hs als nus bet lam ells stext : ℝ) (hGs : 0 < Gs) (hes : 0 < es) (hbs : 0 < bs)
    (hhs : 0 < hs) (hals : 0 < als) (hnus : 0 < nus) (hbet : 0 < bet) (hlam : 0 < lam)
    (hne : 8 * π * (1 + nus) * es * cos lam ≠ 0) (hne1 : 1 - nus ≠ 0)
    (hne2 : 4 * π * (1 - nus) * hs * cos lam ≠ 0)
    (eells : ells = bs * (1 - nus * (cos bet) ^ 2) / (8 * π * (1 + nus) * es * cos lam))
    (estext : stext = 2 * Gs * (1 + nus) * es / (1 - nus) - Gs * bs * (1 - nus * (cos bet) ^ 2) * log (als * hs / bs) / (4 * π * (1 - nus) * hs * cos lam)) :
    stext = 2 * Gs * (1 + nus) * es / (1 - nus) * (1 - ells * log (als * hs / bs) / hs) := by
  subst estext eells
  field_simp
  ring

/-- The function log(als·hs/bs)/hs, which carries the thickness dependence of the excess stress, has derivative (1 − log(als·hs/bs))/hs² with respect to the thickness hs. -/
theorem deriv_log_thickness_div_thickness (bs hs als : ℝ) (hbs : 0 < bs) (hhs : 0 < hs) (hals : 0 < als) :
    deriv (fun hs ↦ log (als * hs / bs) / hs) hs = (1 - log (als * hs / bs)) / hs ^ 2 := by
  have hder : HasDerivAt (fun hs ↦ log (als * hs / bs) / hs) _ hs :=
    ((((hasDerivAt_id' _).const_mul als).div_const bs).log (by positivity)).fun_div (hasDerivAt_id' _) (by positivity)
  rw [hder.deriv]
  field_simp

end ExcessStressOnAThreadingDislocation
